import Mathlib

/-!
# Width and centre-line variance of a strip with correlated edges

A strip of nominal width L has randomly displaced edges. Both displacements, counted in the same direction, have zero mean, standard deviation s and correlation coefficient r. The width change x is the right displacement minus the left; the centre-line position y is their average. The variances of x and y, vW = 2s²(1−r) and vC = s²(1+r)/2, are taken as premises.

In the four-state model each edge is displaced by ±s, with 2s < L. The width is either L or, with total probability qs = (1−r)/2, L(1±t), where t = 2s/L. The lowest lateral energy level of a carrier of constant effective mass between hard walls at the edges is proportional to 1/width². Its relative shifts from the value at width L are expressed through As = t²(3−t²)/(1−t²)² and Bs = 2t/(1−t²)².
-/

open Real

namespace WidthAndCentreLineVarianceOf

/-- The centre-line variance plus a quarter of the width variance equals the variance s² of a single edge. -/
theorem edge_variance_from_width_and_centre_variances (r s vC vW : ℝ) (hs : 0 < s) (evC : vC = s ^ 2 * (1 + r) / 2)
    (evW : vW = 2 * s ^ 2 * (1 - r)) :
    vC + vW / 4 = s ^ 2 := by
  subst evW evC
  ring

/-- The correlation of the two edges is given by the centre-line and width variances as r = (4vC − vW)/(4vC + vW). -/
theorem edge_correlation_from_width_and_centre_variances (r s vC vW : ℝ) (hs : 0 < s) (hne : 4 * vC + vW ≠ 0) (evC : vC = s ^ 2 * (1 + r) / 2)
    (evW : vW = 2 * s ^ 2 * (1 - r)) :
    (4 * vC - vW) / (4 * vC + vW) = r := by
  subst evW evC
  field_simp
  ring

/-- At fixed edge roughness s, the derivative of the centre-line variance with respect to the correlation r is minus one quarter of that of the width variance. -/
theorem centre_variance_slope_eq_neg_quarter_width_variance_slope (r s : ℝ) (hs : 0 < s) :
    deriv (fun r ↦ s ^ 2 * (1 + r) / 2) r = (-deriv (fun r ↦ 2 * s ^ 2 * (1 - r)) r) / 4 := by
  have hder1 : HasDerivAt (fun r ↦ s ^ 2 * (1 + r) / 2) _ r :=
    (((hasDerivAt_id' _).const_add 1).const_mul (s ^ 2)).div_const 2
  have hder2 : HasDerivAt (fun r ↦ 2 * s ^ 2 * (1 - r)) _ r :=
    ((hasDerivAt_id' _).const_sub 1).const_mul (2 * s ^ 2)
  rw [hder1.deriv, hder2.deriv]
  ring

/-- At correlation r = 1/2, the width variance equals the variance of a single edge. -/
theorem width_variance_eq_edge_variance_at_correlation_half (s : ℝ) (hs : 0 < s) :
    2 * s ^ 2 * (1 - 1 / 2) = s ^ 2 := by
  ring

/-- At correlation r = 3/5, the width variance equals the centre-line variance. -/
theorem width_variance_eq_centre_variance_at_correlation_three_fifths (s : ℝ) (hs : 0 < s) :
    2 * s ^ 2 * (1 - 3 / 5) = s ^ 2 * (1 + 3 / 5) / 2 := by
  ring

/-- For r² ≠ 1, the quadratic form in the exponent of the joint Gaussian density of the edge displacements y − x/2 and y + x/2 equals x²/vW + y²/vC, with no cross term between width change and centre-line position. -/
theorem gaussian_quadratic_form_separates_in_width_and_centre (r x y s vC vW : ℝ) (hs : 0 < s) (hne : s ^ 2 * (1 - r ^ 2) ≠ 0) (hne1 : vW ≠ 0)
    (hne2 : vC ≠ 0) (evC : vC = s ^ 2 * (1 + r) / 2) (evW : vW = 2 * s ^ 2 * (1 - r)) :
    ((y - x / 2) ^ 2 - 2 * r * (y - x / 2) * (y + x / 2) + (y + x / 2) ^ 2) / (s ^ 2 * (1 - r ^ 2)) = x ^ 2 / vW + y ^ 2 / vC := by
  subst evW evC
  grind

/-- The product of the width variance and the centre-line variance is s⁴(1 − r²). -/
theorem product_of_width_and_centre_variances (r s vC vW : ℝ) (hs : 0 < s) (evC : vC = s ^ 2 * (1 + r) / 2)
    (evW : vW = 2 * s ^ 2 * (1 - r)) :
    vW * vC = s ^ 4 * (1 - r ^ 2) := by
  subst evW evC
  ring

/-- In the strip widened to L(1 + t), the relative shift 1/(1 + t)² − 1 of the confinement level equals As − Bs. -/
theorem relative_level_shift_of_widened_strip (t As Bs : ℝ) (ht : 0 < t) (hne : (1 - t ^ 2) ^ 2 ≠ 0)
    (eAs : As = t ^ 2 * (3 - t ^ 2) / (1 - t ^ 2) ^ 2) (eBs : Bs = 2 * t / (1 - t ^ 2) ^ 2) :
    1 / (1 + t) ^ 2 - 1 = As - Bs := by
  subst eBs eAs
  grind

/-- In the strip narrowed to L(1 − t), the relative shift 1/(1 − t)² − 1 of the confinement level equals As + Bs. -/
theorem relative_level_shift_of_narrowed_strip (t As Bs : ℝ) (ht : 0 < t) (hne : (1 - t ^ 2) ^ 2 ≠ 0) (hne1 : (1 - t) ^ 2 ≠ 0)
    (eAs : As = t ^ 2 * (3 - t ^ 2) / (1 - t ^ 2) ^ 2) (eBs : Bs = 2 * t / (1 - t ^ 2) ^ 2) :
    1 / (1 - t) ^ 2 - 1 = As + Bs := by
  subst eBs eAs
  grind

/-- The expression 4·qs·(2s/L)², which is the leading-order relative variance of the confinement level in the four-state model, equals four times the relative width variance vW/L². -/
theorem leading_order_level_variance_in_terms_of_width_variance (r s L qs vW : ℝ) (hs : 0 < s) (hL : 0 < L) (eqs : qs = (1 - r) / 2)
    (evW : vW = 2 * s ^ 2 * (1 - r)) :
    4 * qs * (2 * s / L) ^ 2 = 4 * vW / L ^ 2 := by
  subst evW eqs
  ring

end WidthAndCentreLineVarianceOf
